import Mathlib

/-!
# Perrin sphere of action with static and dynamic fluorescence quenching

Point quenchers at molar concentration uv are placed uniformly and independently around weakly excited donors. A donor with a quencher inside its sphere of action, of volume V, is deactivated instantly. The number j of quenchers in a sphere is Poisson distributed with parameter mo = V·N_A·uv (N_A is Avogadro's constant), and the average of xsʲ, for an auxiliary variable xs, is exp(−mo(1 − xs)).

Later encounters deactivate the remaining donors at the constant rate k_q·uv, independently of the initial arrangement. The ratio of unquenched to quenched intensity is then F₀/F = (1 + Kd·uv)·exp(Ks·uv). Here Kd = k_q·τ₀ is the dynamic Stern–Volmer constant, τ₀ the unquenched lifetime, and Ks = V·N_A the static constant. In the expansion F₀/F = 1 + a·uv + b·uv² + …, the coefficients are a = Kd + Ks and b = Kd·Ks + Ks²/2.
-/

open Real

namespace PerrinSphereOfActionWithStatic

/-- The derivative of the generating function exp(−mo(1 − xs)) with respect to xs at xs = 1, which gives the mean number of quenchers in a sphere, equals mo. -/
theorem poisson_generating_function_deriv_at_one (mo : ℝ) (hmo : 0 < mo) :
    deriv (fun xs ↦ exp ((-mo) * (1 - xs))) 1 = mo := by
  have hder : HasDerivAt (fun xs ↦ exp ((-mo) * (1 - xs))) _ 1 :=
    (((hasDerivAt_id' _).const_sub 1).const_mul (-mo)).exp
  rw [hder.deriv]
  norm_num

/-- The slope of F₀/F = (1 + Kd·uv)·exp(Ks·uv) against the quencher concentration uv, at uv = 0, is the sum Kd + Ks of the dynamic and static constants. -/
theorem intensity_ratio_initial_slope_eq_sum_of_constants (Kd Ks : ℝ) (hKd : 0 < Kd) (hKs : 0 < Ks) :
    deriv (fun uv ↦ (1 + Kd * uv) * exp (Ks * uv)) 0 = Kd + Ks := by
  have hder : HasDerivAt (fun uv ↦ (1 + Kd * uv) * exp (Ks * uv)) _ 0 :=
    (((hasDerivAt_id' _).const_mul Kd).const_add 1).fun_mul ((hasDerivAt_id' _).const_mul Ks).exp
  rw [hder.deriv]
  norm_num

/-- The initial slope a = Kd + Ks and the quadratic coefficient b = Kd·Ks + Ks²/2 satisfy a² − 2b = Kd². -/
theorem slope_sq_sub_twice_quadratic_coeff_eq_dynamic_constant_sq (Kd Ks : ℝ) (hKd : 0 < Kd) (hKs : 0 < Ks) :
    (Kd + Ks) ^ 2 - 2 * (Kd * Ks + Ks ^ 2 / 2) = Kd ^ 2 := by
  ring

end PerrinSphereOfActionWithStatic
